import Mathlib

/-!
# Spin order, screening, strain and height distortion in a triangular adatom layer

A triangular adatom layer, such as tin on Ge(111), carries one classical spin S of length 1/2 per adatom. First, second and third neighbours have pair energies j1, j2 and j3 times Sᵢ·Sⱼ. EM is the row-wise order's energy per adatom divided by S². The magnetic field B enters as hh = g_s·μ_B·B. A point charge Qc lies between half-spaces of permittivities ea and eb, at distance rr. The cubic substrate has elastic constants c11, c12, c44, a free (111) surface and in-plane strain ein. In the cubic axes its strains are ein + dl (diagonal) and dl (off-diagonal), its stresses sd and so. In a three-sublattice height wave, a height deviation u costs k·u²/2 + g·u³ + wa·u⁴ per adatom on average, with neighbour coupling included in k, and ga = |g|.
-/

open Real

namespace SpinOrderScreeningStrainAndHeight

/-- For spins in parallel rows of alternating direction, the energy per adatom divided by S² is −j1 − j2 + 3·j3. -/
theorem row_wise_energy_with_third_neighbours (j1 j2 j3 EM : ℝ) (hj1 : 0 < j1) (hj2 : 0 < j2) (hj3 : 0 < j3)
    (eEM : EM = j1 * (cos π + cos 0 + cos (π - 0)) + j2 * (cos (π + 0) + cos (2 * π - 0) + cos (2 * 0 - π)) + j3 * (cos (2 * π) + cos (2 * 0) + cos (2 * π - 2 * 0))) :
    EM = (-j1) - j2 + 3 * j3 := by
  subst eEM
  simp
  ring

/-- For the potential Qc/(2π(ea + eb)·rr), the electric displacement flux through the two hemispheres of radius rr adds up to Qc. -/
theorem interface_charge_potential_satisfies_gauss_law (Qc ea eb rr : ℝ) (hQc : 0 < Qc) (hea : 0 < ea) (heb : 0 < eb) (hrr : 0 < rr) :
    (-deriv (fun rr ↦ Qc / (2 * π * (ea + eb) * rr)) rr) * 2 * π * rr ^ 2 * (ea + eb) = Qc := by
  have hder : HasDerivAt (fun rr ↦ Qc / (2 * π * (ea + eb) * rr)) _ rr :=
    (hasDerivAt_const _ Qc).fun_div ((hasDerivAt_id' _).const_mul (2 * π * (ea + eb))) (by positivity)
  rw [hder.deriv]
  field_simp
  ring

/-- With dl = −(c11 + 2·c12)·ein/(c11 + 2·c12 + 4·c44), the in-plane stress sd − so is ein times the modulus 6·c44·(c11 + 2·c12)/(c11 + 2·c12 + 4·c44). -/
theorem in_plane_stress_of_strained_111_layer (c11 c12 c44 ein dl sd so : ℝ) (hc11 : 0 < c11) (hc12 : 0 < c12) (hc44 : 0 < c44)
    (hein : 0 < ein) (edl : dl = (-(c11 + 2 * c12)) * ein / (c11 + 2 * c12 + 4 * c44))
    (esd : sd = (c11 + 2 * c12) * (ein + dl)) (eso : so = 2 * c44 * dl) :
    sd - so = 6 * c44 * (c11 + 2 * c12) / (c11 + 2 * c12 + 4 * c44) * ein := by
  subst eso esd edl
  field_simp
  ring

/-- Without third-neighbour coupling (j3 = 0), tilting the spins of the three-sublattice order so that their cosine with the field is 2·hh/(9·j1) lowers the energy per adatom by hh²/(18·j1). -/
theorem three_sublattice_energy_gain_at_given_tilt (j1 j2 hh : ℝ) (hj1 : 0 < j1) (hj2 : 0 < j2) (hhh : 0 < hh) :
    (3 * (j1 + j2) * (2 * hh / (9 * j1)) ^ 2 + ((-3) * j1 / 2 + 3 * j2) * (1 - (2 * hh / (9 * j1)) ^ 2)) / 4 - hh * (2 * hh / (9 * j1)) / 2 = ((-3) * j1 / 2 + 3 * j2) / 4 - hh ^ 2 / (18 * j1) := by
  field_simp
  ring

/-- Without third-neighbour coupling (j3 = 0), tilting the spins of the row-wise order so that their cosine with the field is hh/(4(j1 + j2)) lowers the energy per adatom by hh²/(16(j1 + j2)). -/
theorem row_wise_energy_gain_at_given_tilt (j1 j2 hh : ℝ) (hj1 : 0 < j1) (hj2 : 0 < j2) (hhh : 0 < hh) :
    (3 * (j1 + j2) * (hh / (4 * (j1 + j2))) ^ 2 + ((-j1) - j2) * (1 - (hh / (4 * (j1 + j2))) ^ 2)) / 4 - hh * (hh / (4 * (j1 + j2))) / 2 = ((-j1) - j2) / 4 - hh ^ 2 / (16 * (j1 + j2)) := by
  field_simp
  ring

/-- At k = ga²/(6·wa), a three-sublattice height wave of amplitude ga/(3·wa), with the phase that makes the cubic term most negative, has the same energy as the flat layer, namely zero. -/
theorem distorted_layer_degenerate_with_flat_layer (ga wa : ℝ) (hga : 0 < ga) (hwa : 0 < wa) :
    ga ^ 2 / (6 * wa) * (ga / (3 * wa)) ^ 2 / 4 - ga * (ga / (3 * wa)) ^ 3 / 4 + 3 * wa * (ga / (3 * wa)) ^ 4 / 8 = 0 := by
  field_simp
  ring

end SpinOrderScreeningStrainAndHeight
